import Mathlib

/-!
# Subband origins and Q lines in a perpendicular band of a symmetric top

A rigid, spin-free symmetric top with a threefold axis has a perpendicular band from a nondegenerate lower to a degenerate upper vibronic level, both isolated. Rotational terms are BJ(J+1) + (A−B)k² − 2Aζkl, with k the angular momentum about the axis, l = 0 below and Δk = l = ±1 above.

Ap, Bp are the upper and Aq, Bq the lower rotational constants (A about the axis, B perpendicular). z is ζ, the upper level's internal axial angular momentum being ζl. J is the total angular momentum quantum number of both levels, K the lower level's |k|, and Flow its rotational term. dd is (Ap−Bp) − (Aq−Bq). org is a subband origin, the J-independent part of the line position. In the last two theorems K is signed, negative for Δk = −1 subbands. Positions are wavenumbers relative to the vibronic energy difference.
-/

open Real

namespace SubbandOriginsAndQLinesIn

/-- For k = K → K+1 with l = +1 and equal J, the upper minus the lower rotational term is (Bp−Bq)J(J+1) plus the subband origin Ap(1−2z) − Bp + 2[Ap(1−z) − Bp]K + dd·K². -/
theorem q_line_position_delta_k_plus_one (Ap Bp Aq Bq z K J Flow dd : ℝ) (eFlow : Flow = Bq * J * (J + 1) + (Aq - Bq) * K ^ 2)
    (edd : dd = Ap - Bp - (Aq - Bq)) :
    Bp * J * (J + 1) + (Ap - Bp) * (K + 1) ^ 2 - 2 * Ap * z * (K + 1) * 1 - Flow = (Bp - Bq) * J * (J + 1) + Ap * (1 - 2 * z) - Bp + 2 * (Ap * (1 - z) - Bp) * K + dd * K ^ 2 := by
  subst edd eFlow
  ring

/-- For k = K → K−1 with l = −1 and equal J, the upper minus the lower rotational term is (Bp−Bq)J(J+1) plus the subband origin Ap(1−2z) − Bp − 2[Ap(1−z) − Bp]K + dd·K². -/
theorem q_line_position_delta_k_minus_one (Ap Bp Aq Bq z K J Flow dd : ℝ) (eFlow : Flow = Bq * J * (J + 1) + (Aq - Bq) * K ^ 2)
    (edd : dd = Ap - Bp - (Aq - Bq)) :
    Bp * J * (J + 1) + (Ap - Bp) * (K - 1) ^ 2 - 2 * Ap * z * (K - 1) * (-1) - Flow = (Bp - Bq) * J * (J + 1) + Ap * (1 - 2 * z) - Bp - 2 * (Ap * (1 - z) - Bp) * K + dd * K ^ 2 := by
  subst edd eFlow
  ring

/-- For ζ = 1 the origin of the Δk = +1 subband equals −Ap + Ap·K² − Bp(K+1)² − (Aq−Bq)K², in which Ap multiplies no term linear in K. -/
theorem delta_k_plus_one_origin_at_zeta_one (Ap Bp Aq Bq K : ℝ) :
    Ap * (1 - 2 * 1) - Bp + 2 * (Ap * (1 - 1) - Bp) * K + (Ap - Bp - (Aq - Bq)) * K ^ 2 = (-Ap) + Ap * K ^ 2 - Bp * (K + 1) ^ 2 - (Aq - Bq) * K ^ 2 := by
  ring

/-- The subband origin at signed index K+1 minus the one at K equals 2[Ap(1−z) − Bp] + (2K+1)·dd. -/
theorem step_between_neighbouring_subband_origins (Ap Bp Aq Bq z K dd org : ℝ) (edd : dd = Ap - Bp - (Aq - Bq))
    (eorg : org = Ap * (1 - 2 * z) - Bp + 2 * (Ap * (1 - z) - Bp) * K + dd * K ^ 2) :
    Ap * (1 - 2 * z) - Bp + 2 * (Ap * (1 - z) - Bp) * (K + 1) + (Ap - Bp - (Aq - Bq)) * (K + 1) ^ 2 - org = 2 * (Ap * (1 - z) - Bp) + (2 * K + 1) * dd := by
  subst eorg edd
  ring

/-- The subband origin at signed index K minus the one at −K equals 4[Ap(1−z) − Bp]K, which contains neither lower-level rotational constant. -/
theorem difference_of_subband_origins_at_opposite_indices (Ap Bp Aq Bq z K dd org : ℝ) (edd : dd = Ap - Bp - (Aq - Bq))
    (eorg : org = Ap * (1 - 2 * z) - Bp + 2 * (Ap * (1 - z) - Bp) * K + dd * K ^ 2) :
    org - (Ap * (1 - 2 * z) - Bp + 2 * (Ap * (1 - z) - Bp) * (-K) + (Ap - Bp - (Aq - Bq)) * (-K) ^ 2) = 4 * (Ap * (1 - z) - Bp) * K := by
  subst eorg edd
  ring

end SubbandOriginsAndQLinesIn
